import Mathlib

/-!
# Noise temperature from the Y-factor method and its sensitivity to ratio errors

The noise temperature of an amplifier chain is found from its output noise powers with a hot and a cold thermal load at the input. The chain is linear, with the same gain and added noise in both states. Both loads have the same reflection coefficient and an available noise power proportional to their temperature. Load and chain noise are uncorrelated, and the detector reading is proportional to power.

Th and Tc are the absolute temperatures of the hot and cold loads. Te is the equivalent input noise temperature of the chain, averaged over the band with the gain as weight. Y is the hot reading divided by the cold one, ideally (Th + Te)/(Tc + Te). w is the fractional error of this ratio, positive when it is read too high. q is a prescribed value of the error amplification (Te + Th)(Te + Tc)/(Th − Tc), the magnitude of dTe/(dY/Y).
-/

open Real

namespace NoiseTemperatureFromTheYFactor

/-- For the power ratio Y = (Th + Te)/(Tc + Te), the expression (Th − Y·Tc)/(Y − 1) equals the noise temperature Te. -/
theorem noise_temperature_from_power_ratio (Th Tc Te : ℝ) (hTh : 0 < Th) (hTc : 0 < Tc) (hTe : 0 < Te)
    (hne : (Th + Te) / (Tc + Te) - 1 ≠ 0) :
    (Th - (Th + Te) / (Tc + Te) * Tc) / ((Th + Te) / (Tc + Te) - 1) = Te := by
  grind

/-- At fixed load temperatures, the derivative of the noise temperature (Th − Y·Tc)/(Y − 1) with respect to the power ratio Y is −(Th − Tc)/(Y − 1)². -/
theorem deriv_noise_temperature_wrt_power_ratio (Th Tc Y : ℝ) (hTh : 0 < Th) (hTc : 0 < Tc) (hY : 0 < Y) (hne : Y - 1 ≠ 0)
    (hne1 : (Y - 1) ^ 2 ≠ 0) :
    deriv (fun Y ↦ (Th - Y * Tc) / (Y - 1)) Y = (-(Th - Tc)) / (Y - 1) ^ 2 := by
  have hder : HasDerivAt (fun Y ↦ (Th - Y * Tc) / (Y - 1)) _ Y :=
    (((hasDerivAt_id' _).mul_const Tc).const_sub Th).fun_div ((hasDerivAt_id' _).sub_const 1) hne
  rw [hder.deriv]
  ring

/-- If the power ratio is read too high by the fraction w, the inferred noise temperature differs from Te by −A·w/(1 + g·w). Here A = (Te + Th)(Te + Tc)/(Th − Tc) and g = (Th + Te)/(Th − Tc). -/
theorem noise_temperature_shift_of_ratio_read_high (Th Tc Te w : ℝ) (hTh : 0 < Th) (hTc : 0 < Tc) (hTe : 0 < Te) (hw : 0 < w)
    (hne : (1 + w) * (Th + Te) / (Tc + Te) - 1 ≠ 0)
    (hne1 : 1 + w * (Th + Te) / (Th - Tc) ≠ 0) (hne2 : Th - Tc ≠ 0) :
    (Th - (1 + w) * (Th + Te) / (Tc + Te) * Tc) / ((1 + w) * (Th + Te) / (Tc + Te) - 1) - Te = (-(Te + Th)) * (Te + Tc) / (Th - Tc) * w / (1 + w * (Th + Te) / (Th - Tc)) := by
  grind

/-- If the load temperatures differ by Th − Tc = (Te + Tc)²/(q − Te − Tc), the error amplification (Te + Th)(Te + Tc)/(Th − Tc) equals q. -/
theorem load_contrast_for_given_error_amplification (Tc Te q : ℝ) (hTc : 0 < Tc) (hTe : 0 < Te) (hq : 0 < q)
    (hne : Tc + (Te + Tc) ^ 2 / (q - Te - Tc) - Tc ≠ 0) (hne1 : q - Te - Tc ≠ 0) :
    (Te + (Tc + (Te + Tc) ^ 2 / (q - Te - Tc))) * (Te + Tc) / (Tc + (Te + Tc) ^ 2 / (q - Te - Tc) - Tc) = q := by
  field_simp
  ring

end NoiseTemperatureFromTheYFactor
